import Mathlib

/-!
# Element pressure and dimer fraction of aluminium in chlorine plasma etching

A chlorine plasma etches aluminium at constant rate R over a constant open area A. The gas is ideal and well mixed, at constant temperature T. All removed aluminium leaves through the pump, as AlCl₃ or Al₂Cl₆, both with the effective volumetric pumping speed u. The chamber has volume v and is free of product when etching starts; t is the time since then. The element pressure is P = k_B·T·n, where n is the number density of aluminium atoms in the gas, counted in all molecules. With N_s aluminium atoms per volume of film, g = k_B·T·N_s·R·A.

For the equilibrium Al₂Cl₆ ⇌ 2 AlCl₃, K = p₁²/p₂, with p₁ the partial pressure of AlCl₃ and p₂ that of Al₂Cl₆. Then x = P/K, fx is the fraction of gaseous aluminium atoms held in Al₂Cl₆, and qx = √(1 + 8x).
-/

open Real

namespace ElementPressureAndDimerFractionOf

/-- The element pressure P(t) = (g/u)·(1 − exp(−u·t/v)) satisfies the balance v·dP/dt = g − u·P at every time t > 0. -/
theorem element_pressure_satisfies_atom_balance (t v g u : ℝ) (ht : 0 < t) (hv : 0 < v) (hg : 0 < g) (hu : 0 < u) :
    v * deriv (fun t ↦ g / u * (1 - exp ((-u) * t / v))) t = g - u * (g / u * (1 - exp ((-u) * t / v))) := by
  have hder : HasDerivAt (fun t ↦ g / u * (1 - exp ((-u) * t / v))) _ t :=
    ((((hasDerivAt_id' _).const_mul (-u)).div_const v).exp.const_sub 1).const_mul (g / u)
  rw [hder.deriv]
  field_simp
  ring

/-- The dimer fraction fx = (qx − 1)/(qx + 1) satisfies the dissociation equilibrium equation 2x·(1 − fx)² = fx for every x > 0. -/
theorem dimer_fraction_satisfies_equilibrium_equation (x qx fx : ℝ) (hx : 0 < x) (eqx : qx = √(1 + 8 * x)) (efx : fx = (qx - 1) / (qx + 1)) :
    2 * x * (1 - fx) ^ 2 = fx := by
  subst efx eqx
  grind

end ElementPressureAndDimerFractionOf
